import Mathlib

/-!
# Permittivity of a polar liquid: steps toward the Kirkwood–Fröhlich equation

A polar liquid of static relative permittivity es is modelled as classical point dipoles of moment md in a uniform background of relative permittivity ei, responding linearly to a static applied field E. A large sphere of it (volume V, total point-dipole moment M) is surrounded by a continuum of permittivity es, or more generally ep. The cavity field G is the field inside without the dipoles. The dipoles' polarisation is G⟨M²⟩/(3VkT), with ⟨M²⟩ taken at zero field, and also ε₀(es − ei) times the mean interior field. The variable r is radial distance; a is the radius of one molecule in the first theorem and of the large sphere elsewhere. Potentials are given by their radial factors, without cos θ. In the last theorem yy is J/kT for a dipole pair with energy J times the cosine of their mutual angle.
-/

open Real

namespace PermittivityOfAPolarLiquidSteps

/-- For one molecule in vacuum, take the potential md/(ei r²) − (md/ei − μ)r/a³ inside and μ/r² outside, omitting the factor 1/(4πε₀). With the external moment μ = 3md/(ei + 2), the normal displacement is continuous at r = a. -/
theorem molecule_normal_displacement_continuous (ei a md : ℝ) (hei : 0 < ei) (ha : 0 < a) (hmd : 0 < md) :
    ei * deriv (fun r ↦ md / (ei * r ^ 2) - (md / ei - 3 * md / (ei + 2)) * r / a ^ 3) a = deriv (fun r ↦ 3 * md / (ei + 2) / r ^ 2) a := by
  have hder1 : HasDerivAt (fun r ↦ md / (ei * r ^ 2) - (md / ei - 3 * md / (ei + 2)) * r / a ^ 3) _ a :=
    ((hasDerivAt_const _ md).fun_div (((hasDerivAt_id' _).fun_pow 2).const_mul ei) (by positivity)).fun_sub (((hasDerivAt_id' _).const_mul (md / ei - 3 * md / (ei + 2))).div_const (a ^ 3))
  have hder2 : HasDerivAt (fun r ↦ 3 * md / (ei + 2) / r ^ 2) _ a :=
    (hasDerivAt_const _ (3 * md / (ei + 2))).fun_div ((hasDerivAt_id' _).fun_pow 2) (by positivity)
  rw [hder1.deriv, hder2.deriv]
  field_simp
  ring

/-- With G/E = 3es/(2es + ei), take the potential per unit applied field to be −(G/E)r inside the sphere and −r + a³(1 − G/E)/r² outside. Then ei times the constant inner slope equals es times the outer slope at r = a, so the normal displacement is continuous. -/
theorem cavity_field_normal_displacement_continuous (es ei r a : ℝ) (hes : 0 < es) (hei : 0 < ei) (hr : 0 < r) (ha : 0 < a) :
    ei * deriv (fun r ↦ (-3) * es / (2 * es + ei) * r) r = es * deriv (fun r ↦ (-r) + a ^ 3 * (1 - 3 * es / (2 * es + ei)) / r ^ 2) a := by
  have hder1 : HasDerivAt (fun r ↦ (-3) * es / (2 * es + ei) * r) _ r :=
    (hasDerivAt_id' _).const_mul ((-3) * es / (2 * es + ei))
  have hder2 : HasDerivAt (fun r ↦ (-r) + a ^ 3 * (1 - 3 * es / (2 * es + ei)) / r ^ 2) _ a :=
    (hasDerivAt_id' _).fun_neg.fun_add ((hasDerivAt_const _ (a ^ 3 * (1 - 3 * es / (2 * es + ei)))).fun_div ((hasDerivAt_id' _).fun_pow 2) (by positivity))
  rw [hder1.deriv, hder2.deriv]
  field_simp
  ring

/-- For the potential of a uniformly polarised sphere per unit interior field, −r inside and −a³/r² outside, the normal displacement divided by ε₀ jumps by −(2es + ei) from inside to outside. -/
theorem polarised_sphere_displacement_jump (es ei r a : ℝ) (hes : 0 < es) (hei : 0 < ei) (hr : 0 < r) (ha : 0 < a) :
    (-es) * deriv (fun r ↦ (-a ^ 3) / r ^ 2) a + ei * deriv (fun r ↦ -r) r = -(2 * es + ei) := by
  have hder1 : HasDerivAt (fun r ↦ (-a ^ 3) / r ^ 2) _ a :=
    (hasDerivAt_const _ (-a ^ 3)).fun_div ((hasDerivAt_id' _).fun_pow 2) (by positivity)
  have hder2 : HasDerivAt (fun r ↦ -r) _ r :=
    (hasDerivAt_id' _).fun_neg
  rw [hder1.deriv, hder2.deriv]
  field_simp
  ring

/-- In units of E, the cavity field 3es/(2es + ei) and the depolarising field −(es − ei)/(2es + ei) of the dipoles add up to 1. -/
theorem cavity_plus_depolarising_field_eq_applied_field (es ei : ℝ) (hes : 0 < es) (hei : 0 < ei) :
    3 * es / (2 * es + ei) - (es - ei) / (2 * es + ei) = 1 := by
  field_simp
  ring

/-- For a sphere embedded in its own medium, the expression 3(es − ei)/(G/E) for ⟨M²⟩/(ε₀VkT), with G/E = 3es/(2es + ei), equals (es − ei)(2es + ei)/es. -/
theorem fluctuation_expression_in_own_medium (es ei : ℝ) (hes : 0 < es) (hei : 0 < ei) :
    3 * (es - ei) / (3 * es / (2 * es + ei)) = (es - ei) * (2 * es + ei) / es := by
  field_simp

/-- For rigid dipoles, ei = 1, the Kirkwood–Fröhlich expression (es − ei)(2es + ei)/(es(ei + 2)²) reduces to Kirkwood's (es − 1)(2es + 1)/(9es). -/
theorem kirkwood_frohlich_expression_for_rigid_dipoles (es : ℝ) (hes : 0 < es) :
    (es - 1) * (2 * es + 1) / (es * (1 + 2) ^ 2) = (es - 1) * (2 * es + 1) / (9 * es) := by
  ring

/-- In surroundings of permittivity ep, the expression for ⟨M²⟩/(ε₀VkT) is 3(es − ei) times the ratio of the mean interior field 3ep·E/(2ep + es) to the cavity field 3ep·E/(2ep + ei). It equals 3(es − ei)(2ep + ei)/(2ep + es). -/
theorem fluctuation_expression_in_general_surroundings (es ei ep : ℝ) (hes : 0 < es) (hei : 0 < ei) (hep : 0 < ep) :
    3 * (es - ei) * (3 * ep / (2 * ep + es)) / (3 * ep / (2 * ep + ei)) = 3 * (es - ei) * (2 * ep + ei) / (2 * ep + es) := by
  field_simp

/-- At ep = es, the fluctuation expression for general surroundings equals (es − ei)(2es + ei)/es, the one for a sphere in its own medium. -/
theorem general_fluctuation_expression_reduces_to_own_medium (es ei : ℝ) (hes : 0 < es) (hei : 0 < ei) :
    3 * (es - ei) * (2 * es + ei) / (2 * es + es) = (es - ei) * (2 * es + ei) / es := by
  ring

/-- For rigid dipoles in vacuum, ep = ei = 1, the fluctuation expression equals the one for a sphere in its own medium multiplied by 9es/((es + 2)(2es + 1)). -/
theorem vacuum_fluctuation_eq_own_medium_times_factor (es : ℝ) (hes : 0 < es) :
    3 * (es - 1) * (2 * 1 + 1) / (2 * 1 + es) = (es - 1) * (2 * es + 1) / es * 9 * es / ((es + 2) * (2 * es + 1)) := by
  field_simp
  ring

/-- In the vacuum factor 9es/((es + 2)(2es + 1)), the denominator minus the numerator is 2(es − 1)². -/
theorem vacuum_factor_denominator_minus_numerator (es : ℝ) (hes : 0 < es) :
    (es + 2) * (2 * es + 1) - 9 * es = 2 * (es - 1) ^ 2 := by
  ring

/-- For yy > 0, the derivative with respect to yy of ln(sinh(yy)/yy), the logarithm of the pair's orientational partition function, is the Langevin function coth(yy) − 1/yy. -/
theorem deriv_log_pair_partition_function_eq_langevin (yy : ℝ) (hyy : 0 < yy) :
    deriv (fun yy ↦ log (sinh yy / yy)) yy = cosh yy / sinh yy - 1 / yy := by
  have hder : HasDerivAt (fun yy ↦ log (sinh yy / yy)) _ yy :=
    ((hasDerivAt_id' _).sinh.fun_div (hasDerivAt_id' _) (by positivity)).log (by positivity)
  rw [hder.deriv]
  field_simp

end PermittivityOfAPolarLiquidSteps
